import Mathlib

/-!
# Bending and stretching energy in flattening a bowed wafer

A bowed wafer, a thin, isotropic, linearly elastic plate shaped as a shallow spherical cap, is pulled flat onto a rigid, frictionless surface. It has radius a, bow b (centre height above the rim plane), thickness t, Young's modulus Y and Poisson ratio nu.

The following leading-order results are premises. With a free rim, the radial and hoop stresses at radius r are Y·b²(r²−a²)/(4a⁴) and Y·b²(3r²−a²)/(4a⁴), tension positive. The mean bending and stretching energies per unit area are then Ub = Y·t³b²/(3(1−nu)a⁴) and Us = Y·t·b⁴/(24a⁴). The outward rim displacement is a times the hoop strain there, which by Hooke's law is (hoop stress − nu·radial stress)/Y. Holding the rim against in-plane sliding adds a uniform biaxial strain −b²/(2a²), multiplies the stretching energy by 1+6/(1−nu) and leaves Ub unchanged. The symbol rho stands for (1−nu)b²/(8t²).
-/

open Real

namespace BendingAndStretchingEnergyInFlattening

/-- With a free rim, the ratio of stretching to bending energy, Us/Ub, equals rho = (1−nu)b²/(8t²). -/
theorem free_rim_stretching_to_bending_ratio (a b t Y nu Ub Us rho : ℝ) (ha : 0 < a) (hb : 0 < b) (ht : 0 < t) (hY : 0 < Y)
    (hnu : 0 < nu) (hne : 3 * (1 - nu) * a ^ 4 ≠ 0) (hne1 : Ub ≠ 0)
    (eUb : Ub = Y * t ^ 3 * b ^ 2 / (3 * (1 - nu) * a ^ 4))
    (eUs : Us = Y * t * b ^ 4 / (24 * a ^ 4)) (erho : rho = (1 - nu) * b ^ 2 / (8 * t ^ 2)) :
    Us / Ub = rho := by
  subst erho eUs eUb
  field_simp
  ring

/-- Hooke's law applied to the free-rim stresses at r = a gives an outward rim displacement of b²/(2a). -/
theorem free_rim_outward_displacement (a b Y nu : ℝ) (ha : 0 < a) (hb : 0 < b) (hY : 0 < Y) (hnu : 0 < nu) :
    a * (Y * b ^ 2 / (4 * a ^ 4) * (3 * a ^ 2 - a ^ 2) - nu * (Y * b ^ 2 / (4 * a ^ 4) * (a ^ 2 - a ^ 2))) / Y = b ^ 2 / (2 * a) := by
  field_simp
  ring

/-- The outward displacement of the free rim and the rim displacement due to a uniform biaxial strain −b²/(2a²) add to zero. -/
theorem uniform_strain_cancels_rim_displacement (a b Y nu : ℝ) (ha : 0 < a) (hb : 0 < b) (hY : 0 < Y) (hnu : 0 < nu) :
    a * (Y * b ^ 2 / (4 * a ^ 4) * (3 * a ^ 2 - a ^ 2) - nu * (Y * b ^ 2 / (4 * a ^ 4) * (a ^ 2 - a ^ 2))) / Y - a * b ^ 2 / (2 * a ^ 2) = 0 := by
  field_simp
  ring

/-- The stretching energy with a held rim, taken as Us·(1+6/(1−nu)), divided by the bending energy Ub equals (7−nu)b²/(8t²). -/
theorem held_rim_stretching_to_bending_ratio (a b t Y nu Ub Us : ℝ) (ha : 0 < a) (hb : 0 < b) (ht : 0 < t) (hY : 0 < Y) (hnu : 0 < nu)
    (hne : 3 * (1 - nu) * a ^ 4 ≠ 0) (hne1 : Ub ≠ 0) (hne2 : 1 - nu ≠ 0)
    (eUb : Ub = Y * t ^ 3 * b ^ 2 / (3 * (1 - nu) * a ^ 4))
    (eUs : Us = Y * t * b ^ 4 / (24 * a ^ 4)) :
    Us * (1 + 6 / (1 - nu)) / Ub = (7 - nu) * b ^ 2 / (8 * t ^ 2) := by
  subst eUs eUb
  field_simp
  ring

end BendingAndStretchingEnergyInFlattening
